import Mathlib

/-!
# Transmission of lattice waves through one modified bond in an atomic chain

Two identical semi-infinite chains of atoms with mass m, spacing d and harmonic nearest-neighbour springs of stiffness k are joined by one spring of stiffness b·k, with b > 0. A travelling wave with phase advance q per atom (0 < q < π) has angular frequency ω = 2√(k/m)·sin(q/2). The variable x = mω²/(4k) is the squared ratio of ω to the band-edge frequency, so the band is 0 < x < 1. Matching the waves at the bond gives the transmitted fraction of the power, Tx = b²(1 − x)/(b² + (1 − 2b)x). The theorems take this formula and the dispersion relation as given. The symbol gam = 1/b − 1 is the bond's excess compliance in units of 1/k. The symbol g, like b, is a bond's stiffness divided by k.
-/

open Real

namespace TransmissionOfLatticeWavesThroughOne

/-- For q > 0, the derivative of the scaled frequency ω/√(k/m) = 2 sin(q/2) with respect to q is cos(q/2). This is the group velocity in units of the sound velocity d√(k/m). -/
theorem scaled_group_velocity_eq_cos_half_phase (q : ℝ) (hq : 0 < q) :
    deriv (fun q ↦ 2 * sin (q / 2)) q = cos (q / 2) := by
  have hder : HasDerivAt (fun q ↦ 2 * sin (q / 2)) _ q :=
    ((hasDerivAt_id' _).div_const 2).sin.const_mul 2
  rw [hder.deriv]
  ring

/-- For x > 0 and nonzero denominators, the transmission Tx equals (1 − x)/(1 − x + gam²·x). -/
theorem transmission_in_terms_of_excess_compliance (b x Tx gam : ℝ) (hb : 0 < b) (hx : 0 < x) (hne : b ^ 2 + (1 - 2 * b) * x ≠ 0)
    (hne1 : 1 - x + gam ^ 2 * x ≠ 0) (eTx : Tx = b ^ 2 * (1 - x) / (b ^ 2 + (1 - 2 * b) * x))
    (egam : gam = 1 / b - 1) :
    Tx = (1 - x) / (1 - x + gam ^ 2 * x) := by
  subst egam eTx
  field_simp
  ring

/-- For x > 0 and nonzero denominators, the derivative of the transmission with respect to x is −gam²/(1 − x + gam²·x)². -/
theorem transmission_slope_in_squared_frequency (b x gam : ℝ) (hb : 0 < b) (hx : 0 < x) (hne : b ^ 2 + (1 - 2 * b) * x ≠ 0)
    (hne1 : (1 - x + gam ^ 2 * x) ^ 2 ≠ 0) (egam : gam = 1 / b - 1) :
    deriv (fun x ↦ b ^ 2 * (1 - x) / (b ^ 2 + (1 - 2 * b) * x)) x = (-gam ^ 2) / (1 - x + gam ^ 2 * x) ^ 2 := by
  subst egam
  have hder : HasDerivAt (fun x ↦ b ^ 2 * (1 - x) / (b ^ 2 + (1 - 2 * b) * x)) _ x :=
    (((hasDerivAt_id' _).const_sub 1).const_mul (b ^ 2)).fun_div (((hasDerivAt_id' _).const_mul (1 - 2 * b)).const_add (b ^ 2)) hne
  rw [hder.deriv]
  field_simp
  ring

/-- At x = 0, the derivative of the transmission with respect to x is −gam². -/
theorem transmission_slope_at_zero_frequency (b gam : ℝ) (hb : 0 < b) (hne : b ^ 2 + (1 - 2 * b) * 0 ≠ 0) (egam : gam = 1 / b - 1) :
    deriv (fun x ↦ b ^ 2 * (1 - x) / (b ^ 2 + (1 - 2 * b) * x)) 0 = -gam ^ 2 := by
  subst egam
  have hder : HasDerivAt (fun x ↦ b ^ 2 * (1 - x) / (b ^ 2 + (1 - 2 * b) * x)) _ 0 :=
    (((hasDerivAt_id' _).const_sub 1).const_mul (b ^ 2)).fun_div (((hasDerivAt_id' _).const_mul (1 - 2 * b)).const_add (b ^ 2)) (by positivity)
  rw [hder.deriv]
  field_simp
  ring

/-- At x = b²/(b² + (1 − b)²), the transmission equals 1/2, provided the denominators are nonzero. -/
theorem transmission_at_half_power_point (b : ℝ) (hb : 0 < b) (hne : b ^ 2 + (1 - 2 * b) * (b ^ 2 / (b ^ 2 + (1 - b) ^ 2)) ≠ 0)
    (hne1 : b ^ 2 + (1 - b) ^ 2 ≠ 0) :
    b ^ 2 * (1 - b ^ 2 / (b ^ 2 + (1 - b) ^ 2)) / (b ^ 2 + (1 - 2 * b) * (b ^ 2 / (b ^ 2 + (1 - b) ^ 2))) = 1 / 2 := by
  grind

/-- The transmission formula takes the same value for the stiffness ratios g > 0 and g/(2g − 1) at every x > 0, provided the denominators are nonzero. -/
theorem partner_bond_has_same_transmission (x g : ℝ) (hx : 0 < x) (hg : 0 < g)
    (hne : (g / (2 * g - 1)) ^ 2 + (1 - 2 * (g / (2 * g - 1))) * x ≠ 0)
    (hne1 : 2 * g - 1 ≠ 0) (hne2 : g ^ 2 + (1 - 2 * g) * x ≠ 0) :
    (g / (2 * g - 1)) ^ 2 * (1 - x) / ((g / (2 * g - 1)) ^ 2 + (1 - 2 * (g / (2 * g - 1))) * x) = g ^ 2 * (1 - x) / (g ^ 2 + (1 - 2 * g) * x) := by
  grind

end TransmissionOfLatticeWavesThroughOne
